import Mathlib

/-!
# Scaled exponent for diffusion in a tilted periodic potential near the critical force

An overdamped particle at temperature T moves in V(x) = U(x) − Fx, with U smooth and periodic and F a constant force. Its long-time diffusion coefficient involves integrals of exp([V(x) − V(x − y)]/kT) over positions x and backward displacements y > 0; k is Boltzmann's constant. The wells vanish at F_c = max U′, assumed attained once per period, at x = 0, with μ = −U‴(0)/2 > 0. There V(x) ≈ V(0) − (F − F_c)x − μx³/3.

With the length ℓ = (kT/μ)^(1/3), ss = x/ℓ is the scaled position, u = y/ℓ the scaled backward displacement, and a = (F − F_c)ℓ/kT the reduced tilt. In this cubic approximation the exponent is Φ = −a·u − (ss³ − (ss − u)³)/3. The theorems are algebraic identities that rewrite Φ.
-/

open Real

namespace ScaledExponentForDiffusionInA

/-- For u > 0, the difference (ss³ − (ss − u)³)/3, which enters the scaled exponent with a minus sign, equals u times the quadratic form ss² − ss·u + u²/3. -/
theorem cubic_potential_difference_factors (ss u : ℝ) (hu : 0 < u) :
    (ss ^ 3 - (ss - u) ^ 3) / 3 = u * (ss ^ 2 - ss * u + u ^ 2 / 3) := by
  ring

/-- For u > 0, the scaled exponent −a·u − u(ss² − ss·u + u²/3) equals −a·u − u³/12, which is independent of the scaled position ss, minus the term u(ss − u/2)². -/
theorem scaled_exponent_completed_square (ss a u : ℝ) (hu : 0 < u) :
    (-a) * u - u * (ss ^ 2 - ss * u + u ^ 2 / 3) = (-a) * u - u ^ 3 / 12 - u * (ss - u / 2) ^ 2 := by
  ring

end ScaledExponentForDiffusionInA
